import Mathlib

/-!
# Roughness of a silicon surface progressively pinned by oxide islands

A flat Si(100) surface is exposed to oxygen at 700 °C and modelled as many independent elements of equal area. An exposed element loses silicon as volatile SiO and recedes at constant speed v until an oxide island pins it and freezes its depth h. There is no lateral etching or unpinning, and the oxide adds no height.

Ks is the constant pinning probability per unit time, ts is the time since exposure began, and x = Ks·ts is the dimensionless exposure. The fraction still exposed is exp(−Ks·ts). Averaging over pinned and exposed elements gives the mean depth ⟨h⟩ = (v/Ks)(1 − exp(−x)) and the mean square depth ⟨h²⟩ = 2(v/Ks)²[1 − (1 + x)exp(−x)], which are taken as given here. The rms roughness w is the standard deviation of the depth: w² = ⟨h²⟩ − ⟨h⟩².
-/

open Real

namespace RoughnessOfASiliconSurfaceProgressively

/-- For positive Ks and ts, the derivative of the exposed fraction exp(−Ks·ts) with respect to the time ts equals −Ks times that fraction. -/
theorem exposed_fraction_satisfies_pinning_rate_equation (Ks ts : ℝ) (hKs : 0 < Ks) (hts : 0 < ts) :
    deriv (fun ts ↦ exp ((-Ks) * ts)) ts = (-Ks) * exp ((-Ks) * ts) := by
  have hder : HasDerivAt (fun ts ↦ exp ((-Ks) * ts)) _ ts :=
    ((hasDerivAt_id' _).const_mul (-Ks)).exp
  rw [hder.deriv]
  ring

/-- For x > 0, the mean square depth 2 − 2exp(−x) − 2x·exp(−x) minus the squared mean depth 1 − 2exp(−x) + exp(−2x), both in units of (v/Ks)², equals 1 − 2x·exp(−x) − exp(−2x). -/
theorem scaled_depth_variance_simplifies (x : ℝ) (hx : 0 < x) :
    2 - 2 * exp (-x) - 2 * x * exp (-x) - (1 - 2 * exp (-x) + exp ((-2) * x)) = 1 - 2 * x * exp (-x) - exp ((-2) * x) := by
  ring

end RoughnessOfASiliconSurfaceProgressively
